import Mathlib

/-!
# Boron sharing between a magnetic layer and a finite cap

During an anneal, boron moves from a CoFeB magnetic layer into an initially boron-free Ru cap until equilibrium, and none is lost elsewhere. Each layer has equivalent, independent sites that hold at most one boron atom.

th and thc are the fractions of sites occupied by boron in the magnetic layer and in the cap, and sm and sc are the numbers of sites per unit volume there. w = exp(−(ε_c − ε_m)/(k_B T)), where ε_c and ε_m are the energies of a boron atom on a cap site and on a magnetic-layer site.

For dilute boron, Kx is the equilibrium boron concentration (atoms per volume) in the cap divided by that in the magnetic layer. dmx and dcx are the thicknesses of the magnetic layer and the cap. The fraction of boron retained in the magnetic layer is then 1/(1 + Kx·dcx/dmx), and fx is a target value for it.
-/

open Real

namespace BoronSharingBetweenAMagneticLayer

/-- If the cap occupancy is w·th/(1 − th + w·th), the ratio of filled to empty sites in the cap is w times that ratio in the magnetic layer. -/
theorem cap_filled_to_empty_ratio_eq_w_mul_magnetic_ratio (th w thc : ℝ) (hth : 0 < th) (hw : 0 < w) (hne : 1 - th + w * th ≠ 0)
    (hne1 : 1 - thc ≠ 0) (hne2 : 1 - th ≠ 0) (ethc : thc = w * th / (1 - th + w * th)) :
    thc / (1 - thc) = w * th / (1 - th) := by
  subst ethc
  grind

/-- For the cap occupancy w·th/(1 − th + w·th), the boron concentration in the cap divided by that in the magnetic layer equals (sc/sm)·w times the ratio of their empty-site fractions, (1 − thc)/(1 − th). -/
theorem boron_concentration_ratio_at_finite_occupancy (th w sm sc thc : ℝ) (hth : 0 < th) (hw : 0 < w) (hsm : 0 < sm) (hsc : 0 < sc)
    (hne : 1 - th + w * th ≠ 0) (hne1 : 1 - th ≠ 0) (ethc : thc = w * th / (1 - th + w * th)) :
    sc * thc / (sm * th) = sc / sm * w * (1 - thc) / (1 - th) := by
  subst ethc
  field_simp
  ring

/-- With a cap of thickness dmx·(1 − fx)/(Kx·fx), the formula for the retained boron fraction gives the target value fx. -/
theorem retained_fraction_at_target_cap_thickness (Kx dmx fx : ℝ) (hKx : 0 < Kx) (hdmx : 0 < dmx) (hfx : 0 < fx)
    (hne : 1 + Kx * (dmx * (1 - fx) / (Kx * fx)) / dmx ≠ 0) :
    1 / (1 + Kx * (dmx * (1 - fx) / (Kx * fx)) / dmx) = fx := by
  field_simp
  ring

/-- The derivative of the retained boron fraction with respect to the cap thickness is −Kx/dmx times the square of the retained fraction. -/
theorem deriv_retained_fraction_wrt_cap_thickness (Kx dmx dcx : ℝ) (hKx : 0 < Kx) (hdmx : 0 < dmx) (hdcx : 0 < dcx) :
    deriv (fun dcx ↦ 1 / (1 + Kx * dcx / dmx)) dcx = (-(Kx / dmx)) * (1 / (1 + Kx * dcx / dmx)) ^ 2 := by
  have hder : HasDerivAt (fun dcx ↦ 1 / (1 + Kx * dcx / dmx)) _ dcx :=
    (hasDerivAt_const _ 1).fun_div ((((hasDerivAt_id' _).const_mul Kx).div_const dmx).const_add 1) (by positivity)
  rw [hder.deriv]
  field_simp
  ring

end BoronSharingBetweenAMagneticLayer
